import Mathlib

/-!
# Trial energy of the function a^p − |x|^p in an infinite square well

A nonrelativistic particle of mass m moves in a well of half-width a, with zero potential inside and impenetrable walls at x = ±a. The trial function is ψ = a^p − |x|^p with real exponent p. Primes denote d/dx, and integrals run across the well. The following results are taken as given. For p > 1/2,

∫ψ² dx = 2a^(2p+1)[1 − 2/(p + 1) + 1/(2p + 1)],

∫ψ′² dx = 2p²a^(2p−1)/(2p − 1).

The trial energy (ħ²/2m)∫ψ′² dx / ∫ψ² dx is then f(p)·ħ²/(4ma²), where

f(p) = (p + 1)(2p + 1)/(2p − 1).

Only for p > 1/2 does f(p) represent an energy. The parabola p = 2 has f = 5. The variable u stands for 2p − 1. The theorems are algebraic steps in evaluating and minimising f.
-/

open Real

namespace TrialEnergyOfTheFunctionA

/-- For p > 0, the numerator (2p² + 3p + 1) − (4p + 2) + (p + 1), which arises when the bracket in the norm is put over the denominator (p + 1)(2p + 1), equals 2p². -/
theorem norm_bracket_numerator_eq_two_p_sq (p : ℝ) (hp : 0 < p) :
    2 * p ^ 2 + 3 * p + 1 - (4 * p + 2) + (p + 1) = 2 * p ^ 2 := by
  ring

/-- For p > 0 other than 1 and 1/2, the expression 2p(p − 1)[1/(p − 1) − 1/(2p − 1)] equals 2p²/(2p − 1). For p > 1 these are the coefficients of a^(2p−1) in −∫ψψ″ dx and in ∫ψ′² dx, respectively. -/
theorem second_and_first_derivative_kinetic_coefficients_agree (p : ℝ) (hp : 0 < p) (hne : p - 1 ≠ 0) (hne1 : 2 * p - 1 ≠ 0) :
    2 * p * (p - 1) * (1 / (p - 1) - 1 / (2 * p - 1)) = 2 * p ^ 2 / (2 * p - 1) := by
  field_simp
  ring

/-- For p > 0, the numerator (4p + 3)(2p − 1) − 2(2p² + 3p + 1) that the quotient rule gives for df/dp equals 4p² − 4p − 5. -/
theorem energy_factor_quotient_rule_numerator (p : ℝ) (hp : 0 < p) :
    (4 * p + 3) * (2 * p - 1) - 2 * (2 * p ^ 2 + 3 * p + 1) = 4 * p ^ 2 - 4 * p - 5 := by
  ring

/-- For u > 0, the energy factor f at the exponent p = (u + 1)/2 equals 5/2 + u/2 + 3/u. -/
theorem energy_factor_in_terms_of_u (u : ℝ) (hu : 0 < u) (hne : 2 * ((u + 1) / 2) - 1 ≠ 0) :
    ((u + 1) / 2 + 1) * (2 * ((u + 1) / 2) + 1) / (2 * ((u + 1) / 2) - 1) = 5 / 2 + u / 2 + 3 / u := by
  grind

/-- For p > 0 other than 1/2, f(p) equals (5 + 2√6)/2 + 2(p − p₀)²/(2p − 1), where p₀ = (1 + √6)/2. -/
theorem energy_factor_completed_square (p : ℝ) (hp : 0 < p) (hne : 2 * p - 1 ≠ 0) :
    (p + 1) * (2 * p + 1) / (2 * p - 1) = (5 + 2 * √6) / 2 + 2 * (p - (1 + √6) / 2) ^ 2 / (2 * p - 1) := by
  grind

/-- For p > 0 other than 1/2, f(p) minus the parabola's value 5 equals (2p − 3)(p − 2)/(2p − 1). -/
theorem energy_factor_minus_parabola_value_factorised (p : ℝ) (hp : 0 < p) (hne : 2 * p - 1 ≠ 0) :
    (p + 1) * (2 * p + 1) / (2 * p - 1) - 5 = (2 * p - 3) * (p - 2) / (2 * p - 1) := by
  grind

end TrialEnergyOfTheFunctionA
